import Mathlib

/-!
# The equal-bond model of internal strain in wurtzite

In a wurtzite crystal with lattice constants a, c and internal parameter u, each atom has one axial bond of length uc and three oblique bonds of length √(a²/3 + (1/2 − u)²c²). The equal-bond model assumes these lengths agree at every strain, which gives u = 1/4 + a²/(3c²). The ideal geometry has c/a = √(8/3) and u = 3/8. Strain is uniform, shear-free and keeps the hexagonal symmetry.

In the theorems, a and cc are the unstrained in-plane and axial lattice constants. ep and ez are the in-plane and axial strains (extension positive), so the strained constants are a(1 + ep) and cc(1 + ez). ustr is the strained value of u, and ks = 2a²/(3cc²). Where the variable t appears, the strains are t·ep and t·ez, and w is du/dt.
-/

open Real

namespace TheEqualBondModelOfInternal

/-- At the axial ratio c/a = √(4/3), the equal-bond internal parameter equals 1/2. -/
theorem internal_parameter_eq_half_at_axial_ratio_sqrt_four_thirds (a : ℝ) (ha : 0 < a) :
    1 / 4 + a ^ 2 / (3 * (a * √(4 / 3)) ^ 2) = 1 / 2 := by
  field_simp
  rw [Real.sq_sqrt (by positivity)]
  ring

/-- For positive strains ep and ez, the equal-bond internal parameter of the strained cell is 1/4 + (ks/2)·((1 + ep)/(1 + ez))². -/
theorem internal_parameter_under_strain (a cc ep ez ks ustr : ℝ) (ha : 0 < a) (hcc : 0 < cc) (hep : 0 < ep) (hez : 0 < ez)
    (eks : ks = 2 * a ^ 2 / (3 * cc ^ 2))
    (eustr : ustr = 1 / 4 + (a * (1 + ep)) ^ 2 / (3 * (cc * (1 + ez)) ^ 2)) :
    ustr = 1 / 4 + ks / 2 * ((1 + ep) / (1 + ez)) ^ 2 := by
  subst eustr eks
  field_simp

/-- At zero strain, the derivative of the equal-bond internal parameter with respect to the axial strain, at fixed in-plane lattice constant, is −ks. -/
theorem internal_parameter_axial_strain_slope (a cc ks : ℝ) (ha : 0 < a) (hcc : 0 < cc) (hne : 3 * (cc * (1 + 0)) ^ 2 ≠ 0)
    (eks : ks = 2 * a ^ 2 / (3 * cc ^ 2)) :
    deriv (fun ez ↦ 1 / 4 + (a * (1 + 0)) ^ 2 / (3 * (cc * (1 + ez)) ^ 2)) 0 = -ks := by
  subst eks
  have hder : HasDerivAt (fun ez ↦ 1 / 4 + (a * (1 + 0)) ^ 2 / (3 * (cc * (1 + ez)) ^ 2)) _ 0 :=
    ((hasDerivAt_const _ ((a * (1 + 0)) ^ 2)).fun_div (((((hasDerivAt_id' _).const_add 1).const_mul cc).fun_pow 2).const_mul 3) (by positivity)).const_add (1 / 4)
  rw [hder.deriv]
  field_simp
  ring

/-- At zero strain, the derivative of the equal-bond internal parameter with respect to the in-plane strain, at fixed axial lattice constant, is +ks. -/
theorem internal_parameter_in_plane_strain_slope (a cc ks : ℝ) (ha : 0 < a) (hcc : 0 < cc) (hne : 3 * (cc * (1 + 0)) ^ 2 ≠ 0)
    (eks : ks = 2 * a ^ 2 / (3 * cc ^ 2)) :
    deriv (fun ep ↦ 1 / 4 + (a * (1 + ep)) ^ 2 / (3 * (cc * (1 + 0)) ^ 2)) 0 = ks := by
  subst eks
  have hder : HasDerivAt (fun ep ↦ 1 / 4 + (a * (1 + ep)) ^ 2 / (3 * (cc * (1 + 0)) ^ 2)) _ 0 :=
    (((((hasDerivAt_id' _).const_add 1).const_mul a).fun_pow 2).div_const (3 * (cc * (1 + 0)) ^ 2)).const_add (1 / 4)
  rw [hder.deriv]
  ring

/-- At the ideal axial ratio √(8/3), the coefficient ks = 2a²/(3cc²) equals 1/4. -/
theorem internal_strain_coefficient_eq_quarter_at_ideal_ratio (a : ℝ) (ha : 0 < a) :
    2 * a ^ 2 / (3 * (a * √(8 / 3)) ^ 2) = 1 / 4 := by
  field_simp
  rw [Real.sq_sqrt (by positivity)]
  ring

/-- Starting from the ideal geometry, with axial strain t·ez and u = 3/8 + t·w (ez, w positive), the logarithm of the axial bond length, in units of the unstrained a, has derivative ez + 8w/3 at t = 0. -/
theorem axial_bond_fractional_change (ez w : ℝ) (hez : 0 < ez) (hw : 0 < w) :
    deriv (fun t ↦ log ((3 / 8 + t * w) * √(8 / 3) * (1 + t * ez))) 0 = ez + 8 * w / 3 := by
  have hder : HasDerivAt (fun t ↦ log ((3 / 8 + t * w) * √(8 / 3) * (1 + t * ez))) _ 0 :=
    (((((hasDerivAt_id' _).mul_const w).const_add (3 / 8)).mul_const (√(8 / 3))).fun_mul (((hasDerivAt_id' _).mul_const ez).const_add 1)).log (by positivity)
  rw [hder.deriv]
  field_simp
  ring

/-- Starting from the ideal geometry, with strains t·ep, t·ez and u = 3/8 + t·w (ep, ez, w positive), the logarithm of the oblique bond length, in units of the unstrained a, has derivative 8·ep/9 + (ez − 8w)/9 at t = 0. -/
theorem oblique_bond_fractional_change (ep ez w : ℝ) (hep : 0 < ep) (hez : 0 < ez) (hw : 0 < w) :
    deriv (fun t ↦ log (√((1 + t * ep) ^ 2 / 3 + (1 / 8 - t * w) ^ 2 * (8 / 3) * (1 + t * ez) ^ 2))) 0 = 8 * ep / 9 + (ez - 8 * w) / 9 := by
  have hder : HasDerivAt (fun t ↦ log (√((1 + t * ep) ^ 2 / 3 + (1 / 8 - t * w) ^ 2 * (8 / 3) * (1 + t * ez) ^ 2))) _ 0 :=
    (((((((hasDerivAt_id' _).mul_const ep).const_add 1).fun_pow 2).div_const 3).fun_add ((((((hasDerivAt_id' _).mul_const w).const_sub (1 / 8)).fun_pow 2).mul_const (8 / 3)).fun_mul ((((hasDerivAt_id' _).mul_const ez).const_add 1).fun_pow 2))).sqrt (by positivity)).log (by positivity)
  rw [hder.deriv]
  field_simp
  rw [Real.sq_sqrt (by positivity)]
  ring

/-- Starting from the ideal geometry, with strains t·ep, t·ez (ep, ez positive) and u following the equal-bond rule, the logarithm of the common bond length uc, in units of cc, has derivative (2·ep + ez)/3 at t = 0. -/
theorem common_bond_length_fractional_change (ep ez : ℝ) (hep : 0 < ep) (hez : 0 < ez) (hne : 1 + 0 * ez ≠ 0) :
    deriv (fun t ↦ log ((1 / 4 + 1 / 8 * ((1 + t * ep) / (1 + t * ez)) ^ 2) * (1 + t * ez))) 0 = (2 * ep + ez) / 3 := by
  have hder : HasDerivAt (fun t ↦ log ((1 / 4 + 1 / 8 * ((1 + t * ep) / (1 + t * ez)) ^ 2) * (1 + t * ez))) _ 0 :=
    ((((((((hasDerivAt_id' _).mul_const ep).const_add 1).fun_div (((hasDerivAt_id' _).mul_const ez).const_add 1) (by positivity)).fun_pow 2).const_mul (1 / 8)).const_add (1 / 4)).fun_mul (((hasDerivAt_id' _).mul_const ez).const_add 1)).log (by positivity)
  rw [hder.deriv]
  ring

/-- For the sample function log r + r³ of the strained axial ratio r = c/a, the derivative with respect to the in-plane strain is minus the derivative with respect to the axial strain, both taken at zero strain. -/
theorem opposite_strain_slopes_for_sample_function_of_axial_ratio (a cc : ℝ) (ha : 0 < a) (hcc : 0 < cc) (hne : a * (1 + 0) ≠ 0) :
    deriv (fun ep ↦ log (cc * (1 + 0) / (a * (1 + ep))) + (cc * (1 + 0) / (a * (1 + ep))) ^ 3) 0 = -deriv (fun ez ↦ log (cc * (1 + ez) / (a * (1 + 0))) + (cc * (1 + ez) / (a * (1 + 0))) ^ 3) 0 := by
  have hder1 : HasDerivAt (fun ep ↦ log (cc * (1 + 0) / (a * (1 + ep))) + (cc * (1 + 0) / (a * (1 + ep))) ^ 3) _ 0 :=
    (((hasDerivAt_const _ (cc * (1 + 0))).fun_div (((hasDerivAt_id' _).const_add 1).const_mul a) (by positivity)).log (by positivity)).fun_add (((hasDerivAt_const _ (cc * (1 + 0))).fun_div (((hasDerivAt_id' _).const_add 1).const_mul a) (by positivity)).fun_pow 3)
  have hder2 : HasDerivAt (fun ez ↦ log (cc * (1 + ez) / (a * (1 + 0))) + (cc * (1 + ez) / (a * (1 + 0))) ^ 3) _ 0 :=
    (((((hasDerivAt_id' _).const_add 1).const_mul cc).div_const (a * (1 + 0))).log (by positivity)).fun_add (((((hasDerivAt_id' _).const_add 1).const_mul cc).div_const (a * (1 + 0))).fun_pow 3)
  rw [hder1.deriv, hder2.deriv]
  field_simp
  ring

end TheEqualBondModelOfInternal
